import Mathlib

/-!
# Thermal wave reflection with contact resistance or a finite film

A plane temperature wave in medium 1 meets, at normal incidence, an interface with medium 2. Heat flow obeys energy conservation and the Cattaneo law with constant coefficients. The reflection coefficient is the reflected temperature amplitude divided by the incident one, at the interface. Ya and Yb are the thermal admittances of media 1 and 2, the ratio of heat flux to temperature in a forward wave. They are complex in general and are taken here as real and positive, as in the high-frequency limit. Rs is the contact resistance, the temperature drop at the interface divided by the heat flux, with a half-space as medium 2. For a film in perfect contact, with no heat leaving its far end, b = Yb/Ya and z stands for the round-trip factor exp(2ikd), with k the wavenumber in the film and d its thickness; z is treated as a real variable.
-/

open Real

namespace ThermalWaveReflectionWithContactResistance

/-- At zero contact resistance, the reflection coefficient of the half-space equals the difference of the two admittances, Ya − Yb, divided by their sum. -/
theorem reflection_at_zero_contact_resistance (Ya Yb : ℝ) (hYa : 0 < Ya) (hYb : 0 < Yb) (hne : Ya + Yb + 0 * Ya * Yb ≠ 0) :
    1 - 2 * Yb / (Ya + Yb + 0 * Ya * Yb) = (Ya - Yb) / (Ya + Yb) := by
  field_simp
  ring

/-- The derivative of the half-space reflection coefficient with respect to the contact resistance Rs, at Rs = 0, is 2 Ya Yb² / (Ya + Yb)². -/
theorem deriv_reflection_wrt_contact_resistance_at_zero (Ya Yb : ℝ) (hYa : 0 < Ya) (hYb : 0 < Yb) (hne : Ya + Yb + 0 * Ya * Yb ≠ 0) :
    deriv (fun Rs ↦ 1 - 2 * Yb / (Ya + Yb + Rs * Ya * Yb)) 0 = 2 * Ya * Yb ^ 2 / (Ya + Yb) ^ 2 := by
  have hder : HasDerivAt (fun Rs ↦ 1 - 2 * Yb / (Ya + Yb + Rs * Ya * Yb)) _ 0 :=
    ((hasDerivAt_const _ (2 * Yb)).fun_div ((((hasDerivAt_id' _).mul_const Ya).mul_const Yb).const_add (Ya + Yb)) (by positivity)).const_sub 1
  rw [hder.deriv]
  ring

/-- The derivative of the film's reflection coefficient with respect to the round-trip factor z, at z = 0, is 4b / (1 + b)². -/
theorem deriv_film_reflection_wrt_round_trip_factor_at_zero (b : ℝ) (hb : 0 < b) (hne : 1 + b * (1 - 0) / (1 + 0) ≠ 0) :
    deriv (fun z ↦ (1 - b * (1 - z) / (1 + z)) / (1 + b * (1 - z) / (1 + z))) 0 = 4 * b / (1 + b) ^ 2 := by
  have hder : HasDerivAt (fun z ↦ (1 - b * (1 - z) / (1 + z)) / (1 + b * (1 - z) / (1 + z))) _ 0 :=
    (((((hasDerivAt_id' _).const_sub 1).const_mul b).fun_div ((hasDerivAt_id' _).const_add 1) (by positivity)).const_sub 1).fun_div (((((hasDerivAt_id' _).const_sub 1).const_mul b).fun_div ((hasDerivAt_id' _).const_add 1) (by positivity)).const_add 1) (by positivity)
  rw [hder.deriv]
  ring

end ThermalWaveReflectionWithContactResistance
